import Mathlib

/-!
# Parameter derivatives of a slope coefficient of an ion-eroded surface

A uniform ion beam, travelling in the xz plane at the angle th (θ, in radians) to the z axis, erodes a homogeneous, isotropic solid. The sputter yield is assumed to depend only on the local angle of incidence, with the form Y(θ) = Y₀ (sec θ)^f exp[−s(sec θ − 1)]. The parameters f and s are named ff and ss, and ws is w = f − s/cos θ.

To second order in the slopes, the rate of change of the surface height h contains the term (L_x/2)(∂h/∂x)². Here L_x = −VK, where V is the erosion speed of a flat surface and K = w + (w² − f) tan²θ. The theorems differentiate K, with w written out, with respect to f and s. These derivatives enter the propagation of errors from fitted values of f and s to L_x.
-/

open Real

namespace ParameterDerivativesOfASlopeCoefficient

/-- For positive θ, f and s with cos θ ≠ 0, the partial derivative of K = w + (w² − f) tan²θ with respect to f, at fixed θ and s, is 1 + (2w − 1) tan²θ, where w = f − s/cos θ. -/
theorem slope_factor_deriv_wrt_yield_exponent_f (th ff ss ws : ℝ) (hth : 0 < th) (hff : 0 < ff) (hss : 0 < ss) (hne : cos th ≠ 0)
    (ews : ws = ff - ss / cos th) :
    deriv (fun ff ↦ ff - ss / cos th + (tan th) ^ 2 * ((ff - ss / cos th) ^ 2 - ff)) ff = 1 + (2 * ws - 1) * (tan th) ^ 2 := by
  subst ews
  have hder : HasDerivAt (fun ff ↦ ff - ss / cos th + (tan th) ^ 2 * ((ff - ss / cos th) ^ 2 - ff)) _ ff :=
    ((hasDerivAt_id' _).sub_const (ss / cos th)).fun_add (((((hasDerivAt_id' _).sub_const (ss / cos th)).fun_pow 2).fun_sub (hasDerivAt_id' _)).const_mul ((tan th) ^ 2))
  rw [hder.deriv]
  ring

/-- For positive θ, f and s with cos θ ≠ 0, the partial derivative of K = w + (w² − f) tan²θ with respect to s, at fixed θ and f, is −(1 + 2w tan²θ)/cos θ, where w = f − s/cos θ. -/
theorem slope_factor_deriv_wrt_yield_decay_parameter_s (th ff ss ws : ℝ) (hth : 0 < th) (hff : 0 < ff) (hss : 0 < ss) (hne : cos th ≠ 0)
    (ews : ws = ff - ss / cos th) :
    deriv (fun ss ↦ ff - ss / cos th + (tan th) ^ 2 * ((ff - ss / cos th) ^ 2 - ff)) ss = (-(1 + 2 * ws * (tan th) ^ 2)) / cos th := by
  subst ews
  have hder : HasDerivAt (fun ss ↦ ff - ss / cos th + (tan th) ^ 2 * ((ff - ss / cos th) ^ 2 - ff)) _ ss :=
    (((hasDerivAt_id' _).div_const (cos th)).const_sub ff).fun_add ((((((hasDerivAt_id' _).div_const (cos th)).const_sub ff).fun_pow 2).sub_const ff).const_mul ((tan th) ^ 2))
  rw [hder.deriv]
  ring

end ParameterDerivativesOfASlopeCoefficient
